import Mathlib

/-!
# Capacitances of a field-induced discharge tester from charge readings

In a discharge tester, an initially neutral metal disc lies on an insulated field plate, brought to voltage Vo through a large resistor. Ca, Cb and Cf are the disc–plate, disc–ground and plate–ground capacitances. The floating disc has potential u·Vo, where u = Ca/(Ca+Cb). A pin then grounds the disc. Qfast is the magnitude of the charge through the pin while the plate's charge stays fixed; the total charge, once the plate is back at Vo, has magnitude Ca·Vo. The slopes of fast and total charge against Vo are sf and st = Ca. Solving this model for the capacitances gives Cb = st(1−u)/u and Cf = st(sf−st(1−u))/(st−sf), whose partial derivatives enter the error propagation. The slopes u, sf and st are least-squares fits through the origin; v1 and v2 are the plate voltages in a fit to two readings.
-/

open Real

namespace CapacitancesOfAFieldInducedDischarge

/-- The expression Ca/(Ca+Cf)·(Cf + Ca(1−u))·Vo, with u = Ca/(Ca+Cb), equals the fast charge written as the floating disc's potential times the capacitance of Cb in parallel with the series pair Ca, Cf. -/
theorem fast_charge_two_forms_agree (Ca Cb Cf Vo Qfast : ℝ) (hCa : 0 < Ca) (hCb : 0 < Cb) (hCf : 0 < Cf) (hVo : 0 < Vo)
    (eQfast : Qfast = Vo * Ca / (Ca + Cb) * (Cb + Ca * Cf / (Ca + Cf))) :
    Ca / (Ca + Cf) * (Cf + Ca * (1 - Ca / (Ca + Cb))) * Vo = Qfast := by
  subst eQfast
  field_simp
  ring

/-- With the potential ratio u = Ca/(Ca+Cb), the expression Ca(1−u)/u equals the disc–ground capacitance Cb. -/
theorem disc_ground_capacitance_from_potential_ratio (Ca Cb : ℝ) (hCa : 0 < Ca) (hCb : 0 < Cb) :
    Ca * (1 - Ca / (Ca + Cb)) / (Ca / (Ca + Cb)) = Cb := by
  field_simp
  ring

/-- At fixed u, the derivative of the inferred Cb with respect to the total-charge slope st is (1−u)/u. -/
theorem deriv_disc_ground_capacitance_wrt_total_charge_slope (st u : ℝ) (hst : 0 < st) (hu : 0 < u) :
    deriv (fun st ↦ st * (1 - u) / u) st = (1 - u) / u := by
  have hder : HasDerivAt (fun st ↦ st * (1 - u) / u) _ st :=
    ((hasDerivAt_id' _).mul_const (1 - u)).div_const u
  rw [hder.deriv]
  ring

/-- At fixed st, the derivative of the inferred Cb with respect to the potential ratio u is −st/u². -/
theorem deriv_disc_ground_capacitance_wrt_potential_ratio (st u : ℝ) (hst : 0 < st) (hu : 0 < u) :
    deriv (fun u ↦ st * (1 - u) / u) u = (-st) / u ^ 2 := by
  have hder : HasDerivAt (fun u ↦ st * (1 - u) / u) _ u :=
    (((hasDerivAt_id' _).const_sub 1).const_mul st).fun_div (hasDerivAt_id' _) (by positivity)
  rw [hder.deriv]
  ring

/-- At fixed st and u, with st ≠ sf, the derivative of the inferred Cf with respect to the fast-charge slope sf is st²u/(st−sf)². -/
theorem deriv_plate_ground_capacitance_wrt_fast_charge_slope (st sf u : ℝ) (hst : 0 < st) (hsf : 0 < sf) (hu : 0 < u) (hne : st - sf ≠ 0)
    (hne1 : (st - sf) ^ 2 ≠ 0) :
    deriv (fun sf ↦ st * (sf - st * (1 - u)) / (st - sf)) sf = st ^ 2 * u / (st - sf) ^ 2 := by
  have hder : HasDerivAt (fun sf ↦ st * (sf - st * (1 - u)) / (st - sf)) _ sf :=
    (((hasDerivAt_id' _).sub_const (st * (1 - u))).const_mul st).fun_div ((hasDerivAt_id' _).const_sub st) hne
  rw [hder.deriv]
  ring

/-- At fixed st and sf, with st ≠ sf, the derivative of the inferred Cf with respect to the potential ratio u is st²/(st−sf). -/
theorem deriv_plate_ground_capacitance_wrt_potential_ratio (st sf u : ℝ) (hst : 0 < st) (hsf : 0 < sf) (hu : 0 < u) (hne : st - sf ≠ 0) :
    deriv (fun u ↦ st * (sf - st * (1 - u)) / (st - sf)) u = st ^ 2 / (st - sf) := by
  have hder : HasDerivAt (fun u ↦ st * (sf - st * (1 - u)) / (st - sf)) _ u :=
    (((((hasDerivAt_id' _).const_sub 1).const_mul st).const_sub sf).const_mul st).div_const (st - sf)
  rw [hder.deriv]
  ring

/-- At fixed sf and u, with st ≠ sf, the derivative of the inferred Cf with respect to the total-charge slope st is −[(sf−st(1−u))² + st²u(1−u)]/(st−sf)². -/
theorem deriv_plate_ground_capacitance_wrt_total_charge_slope (st sf u : ℝ) (hst : 0 < st) (hsf : 0 < sf) (hu : 0 < u) (hne : st - sf ≠ 0)
    (hne1 : (st - sf) ^ 2 ≠ 0) :
    deriv (fun st ↦ st * (sf - st * (1 - u)) / (st - sf)) st = (-((sf - st * (1 - u)) ^ 2 + st ^ 2 * u * (1 - u))) / (st - sf) ^ 2 := by
  have hder : HasDerivAt (fun st ↦ st * (sf - st * (1 - u)) / (st - sf)) _ st :=
    ((hasDerivAt_id' _).fun_mul (((hasDerivAt_id' _).mul_const (1 - u)).const_sub sf)).fun_div ((hasDerivAt_id' _).sub_const sf) hne
  rw [hder.deriv]
  ring

/-- For two readings at plate voltages v1 and v2, the squares of their weights in the fitted slope, v1/(v1²+v2²) and v2/(v1²+v2²), add up to 1/(v1²+v2²). -/
theorem two_reading_slope_weights_sum_of_squares (v1 v2 : ℝ) (hv1 : 0 < v1) (hv2 : 0 < v2) :
    (v1 / (v1 ^ 2 + v2 ^ 2)) ^ 2 + (v2 / (v1 ^ 2 + v2 ^ 2)) ^ 2 = 1 / (v1 ^ 2 + v2 ^ 2) := by
  field_simp

end CapacitancesOfAFieldInducedDischarge
